import Mathlib

/-!
# Loading effect in continuous-flow XeF₂ etching of silicon

XeF₂ etches silicon in a well-mixed reactor with constant inflow q (molecules per time) and pumping speed sp (gas volume per time). Molecules of mean speed u strike the silicon with the flux of a Maxwell gas and are consumed with constant probability sl, by Si + 2 XeF₂ → SiF₄ + 2 Xe. Nothing else consumes XeF₂.

The gas volume is vo, the time tt, the initial XeF₂ number density n0, and dn the number of silicon atoms per volume of solid. The total exposed silicon area is ar, and kk = sp + sl·u·ar/4. The area ak = 4·sp/(sl·u) of silicon would consume XeF₂ as fast as the pump removes it.

In rate_sensitivity_to_area, x is the total exposed area. In batch_output_derivative, x is the number of wafers, taken as continuous, and ar the exposed area per wafer. Two runs have total areas al and am.
-/

open Real

namespace LoadingEffectInContinuousFlowXef

/-- For the XeF₂ density q/kk + (n0 − q/kk)·exp(−kk·tt/vo), the gas volume times the time derivative of the density equals the inflow minus kk times the density. -/
theorem density_satisfies_xef2_balance (q tt vo kk n0 : ℝ) (hq : 0 < q) (htt : 0 < tt) (hvo : 0 < vo) (hkk : 0 < kk)
    (hn0 : 0 < n0) :
    vo * deriv (fun tt ↦ q / kk + (n0 - q / kk) * exp ((-kk) * tt / vo)) tt = q - kk * (q / kk + (n0 - q / kk) * exp ((-kk) * tt / vo)) := by
  have hder : HasDerivAt (fun tt ↦ q / kk + (n0 - q / kk) * exp ((-kk) * tt / vo)) _ tt :=
    ((((hasDerivAt_id' _).const_mul (-kk)).div_const vo).exp.const_mul (n0 - q / kk)).const_add (q / kk)
  rw [hder.deriv]
  field_simp
  ring

/-- With the steady XeF₂ density q/(sp + sl·u·ar/4) inserted, the local etch rate, sl·u/(8·dn) times the density, equals q/(2·dn·(ar + 4·sp/(sl·u))). -/
theorem loading_law_from_steady_density (q dn ar sl u sp : ℝ) (hq : 0 < q) (hdn : 0 < dn) (har : 0 < ar) (hsl : 0 < sl)
    (hu : 0 < u) (hsp : 0 < sp) :
    sl * u * (q / (sp + sl * u * ar / 4)) / (8 * dn) = q / (2 * dn * (ar + 4 * sp / (sl * u))) := by
  field_simp
  ring

/-- The logarithmic derivative of the steady etch rate with respect to the logarithm of the exposed area x is −x/(x + ak), with q, dn and ak held fixed. -/
theorem rate_sensitivity_to_area (x q dn ak : ℝ) (hx : 0 < x) (hq : 0 < q) (hdn : 0 < dn) (hak : 0 < ak) :
    x * deriv (fun x ↦ log (q / (2 * dn * (x + ak)))) x = (-x) / (x + ak) := by
  have hder : HasDerivAt (fun x ↦ log (q / (2 * dn * (x + ak)))) _ x :=
    ((hasDerivAt_const _ q).fun_div (((hasDerivAt_id' _).add_const ak).const_mul (2 * dn)) (by positivity)).log (by positivity)
  rw [hder.deriv]
  field_simp
  ring

/-- The derivative of x/(x·ar + ak), to which the wafer output per time is proportional, with respect to the number of wafers x is ak/(x·ar + ak)². -/
theorem batch_output_derivative (x ar ak : ℝ) (hx : 0 < x) (har : 0 < ar) (hak : 0 < ak) :
    deriv (fun x ↦ x / (x * ar + ak)) x = ak / (x * ar + ak) ^ 2 := by
  have hder : HasDerivAt (fun x ↦ x / (x * ar + ak)) _ x :=
    (hasDerivAt_id' _).fun_div (((hasDerivAt_id' _).mul_const ar).add_const ak) (by positivity)
  rw [hder.deriv]
  ring

/-- Let two runs with areas al and am have different steady values of the XeF₂ consumption per silicon area and time, q/(al + ak) and q/(am + ak). The difference of consumption times area, second run minus first, divided by the difference of the consumptions, first minus second, equals ak. -/
theorem pump_equivalent_area_from_two_runs (q ak al am : ℝ) (hq : 0 < q) (hak : 0 < ak) (hal : 0 < al) (ham : 0 < am)
    (hne : q / (al + ak) - q / (am + ak) ≠ 0) :
    (q / (am + ak) * am - q / (al + ak) * al) / (q / (al + ak) - q / (am + ak)) = ak := by
  grind

end LoadingEffectInContinuousFlowXef
